import Mathlib

/-!
# Two-state kinetics of hydrogen passivation of a carbon dangling bond

A carbon dangling bond at the interface between silicon carbide and its oxide is either unpassivated or passivated by hydrogen. At fixed H₂ concentration H and temperature T, it is passivated at the rate wf = A_f·H·exp(−E_f/kT) and loses its hydrogen at the rate wd = A_d·exp(−E_d/kT), with k Boltzmann's constant. Prefactors and barriers are constant, with E_d > E_f. Released atoms do not react again, and the rates do not depend on the bond's history.

The probability that the bond is unpassivated is x0 initially, xt at time t at constant temperature, and xss = wd/(wf + wd) in the steady state; rs is its target value. With Bs = A_d/(A_f·H), the barrier difference Es = E_d − E_f and the thermal energy th = kT, the steady probability is written xsym = 1/(1 + exp(Es/th)/Bs). The quantities wf, wd, t, x0, rs, Bs, Es and th are positive.
-/

open Real

namespace TwoStateKineticsOfHydrogenPassivation

/-- At constant rates, the unpassivated probability xt = xss + (x0 − xss)·exp(−(wf + wd)·t) satisfies the rate equation: its time derivative equals −wf·xt + wd·(1 − xt). -/
theorem exponential_relaxation_solves_rate_equation (wf wd t x0 xss xt : ℝ) (hwf : 0 < wf) (hwd : 0 < wd) (ht : 0 < t) (hx0 : 0 < x0)
    (exss : xss = wd / (wf + wd)) (ext : xt = xss + (x0 - xss) * exp ((-(wf + wd)) * t)) :
    deriv (fun t ↦ wd / (wf + wd) + (x0 - wd / (wf + wd)) * exp ((-(wf + wd)) * t)) t = (-wf) * xt + wd * (1 - xt) := by
  subst ext exss
  have hder : HasDerivAt (fun t ↦ wd / (wf + wd) + (x0 - wd / (wf + wd)) * exp ((-(wf + wd)) * t)) _ t :=
    (((hasDerivAt_id' _).const_mul (-(wf + wd))).exp.const_mul (x0 - wd / (wf + wd))).const_add (wd / (wf + wd))
  rw [hder.deriv]
  field_simp
  ring

/-- At fixed Bs and Es, the derivative of the steady unpassivated probability xsym with respect to the thermal energy th equals xsym·(1 − xsym)·Es/th². -/
theorem steady_probability_derivative_wrt_thermal_energy (Bs Es th xsym : ℝ) (hBs : 0 < Bs) (hEs : 0 < Es) (hth : 0 < th)
    (exsym : xsym = 1 / (1 + exp (Es / th) / Bs)) :
    deriv (fun th ↦ 1 / (1 + exp (Es / th) / Bs)) th = xsym * (1 - xsym) * Es / th ^ 2 := by
  subst exsym
  have hder : HasDerivAt (fun th ↦ 1 / (1 + exp (Es / th) / Bs)) _ th :=
    (hasDerivAt_const _ 1).fun_div ((((hasDerivAt_const _ Es).fun_div (hasDerivAt_id' _) (by positivity)).exp.div_const Bs).const_add 1) (by positivity)
  rw [hder.deriv]
  field_simp
  ring

/-- For the exponential relaxation at constant rates, the time derivative of xt plus (wf + wd) times the deviation xt − rs from the target equals (wf + wd) times the steady deviation xss − rs. -/
theorem rate_equation_for_deviation_from_target (wf wd t x0 rs xss xt : ℝ) (hwf : 0 < wf) (hwd : 0 < wd) (ht : 0 < t) (hx0 : 0 < x0)
    (hrs : 0 < rs) (exss : xss = wd / (wf + wd))
    (ext : xt = xss + (x0 - xss) * exp ((-(wf + wd)) * t)) :
    deriv (fun t ↦ wd / (wf + wd) + (x0 - wd / (wf + wd)) * exp ((-(wf + wd)) * t)) t + (wf + wd) * (xt - rs) = (wf + wd) * (xss - rs) := by
  subst ext exss
  have hder : HasDerivAt (fun t ↦ wd / (wf + wd) + (x0 - wd / (wf + wd)) * exp ((-(wf + wd)) * t)) _ t :=
    (((hasDerivAt_id' _).const_mul (-(wf + wd))).exp.const_mul (x0 - wd / (wf + wd))).const_add (wd / (wf + wd))
  rw [hder.deriv]
  ring

end TwoStateKineticsOfHydrogenPassivation
